import Mathlib

/-!
# Energy barriers with Gaussian spread in a magnetic memory: exponent identities and effective barrier

Each bit of a magnetic memory fails at the Néel–Arrhenius rate f₀·exp(−Δ), where Δ = E/(k_B T) is its barrier in thermal units. Across bits, Δ is Gaussian with mean d and standard deviation ss; et = ss/d is the relative spread. After storage time t, a bit has margin u = Δ − ln(f₀t). The mean margin is aa = d − ln(f₀t), so the density of margins is proportional to exp(−(u − aa)²/(2·ss²)). A bit has failed with probability 1 − exp(−exp(−u)), and n is the order of the term exp(−n·u) in its expansion. At short times the mean failure rate is f₀·exp(−D_eff), with effective barrier D_eff = d − ss²/2; the bits supplying this rate are centred at Δ = d − ss². The theorems are algebraic identities, stated for positive aa, ss, n, d and et.
-/

open Real

namespace EnergyBarriersWithGaussianSpreadIn

/-- The exponent of exp(−n·u) times the Gaussian of margins equals the constant −n·aa + n²·ss²/2 plus the exponent of a Gaussian of the same width centred at aa − n·ss². -/
theorem tilted_gaussian_exponent_complete_square (u aa ss n : ℝ) (haa : 0 < aa) (hss : 0 < ss) (hn : 0 < n) :
    (-n) * u - (u - aa) ^ 2 / (2 * ss ^ 2) = (-n) * aa + n ^ 2 * ss ^ 2 / 2 - (u - aa + n * ss ^ 2) ^ 2 / (2 * ss ^ 2) := by
  field_simp
  ring

/-- The exponent of the Gaussian of margins splits into −z²/2 + θ·u − u²/(2·ss²), where z = aa/ss and θ = aa/ss². -/
theorem gaussian_margin_exponent_expansion (u aa ss : ℝ) (haa : 0 < aa) (hss : 0 < ss) :
    (-(u - aa) ^ 2) / (2 * ss ^ 2) = (-(aa / ss) ^ 2) / 2 + aa * u / ss ^ 2 - u ^ 2 / (2 * ss ^ 2) := by
  ring

/-- At relative spread et, the effective barrier d − et²·d²/2 equals 1/(2·et²) minus et²/2 times the squared distance of the mean barrier d from 1/et². -/
theorem effective_barrier_vertex_form (d et : ℝ) (hd : 0 < d) (het : 0 < et) :
    d - et ^ 2 * d ^ 2 / 2 = 1 / (2 * et ^ 2) - et ^ 2 * (d - 1 / et ^ 2) ^ 2 / 2 := by
  field_simp
  ring

/-- At relative spread et, the central barrier d − et²·d² of the bits that dominate early failures equals 1/(4·et²) minus et² times the squared distance of the mean barrier d from 1/(2·et²). -/
theorem dominating_bits_barrier_vertex_form (d et : ℝ) (hd : 0 < d) (het : 0 < et) :
    d - et ^ 2 * d ^ 2 = 1 / (4 * et ^ 2) - et ^ 2 * (d - 1 / (2 * et ^ 2)) ^ 2 := by
  field_simp
  ring

end EnergyBarriersWithGaussianSpreadIn
